import Mathlib

/-!
# CF₄ as a by-product of CHF₃ destruction in a plasma

CHF₃ flows through a plasma reactor in steady plug flow and is destroyed there, partly forming CF₄, which is destroyed in turn. The inlet gas contains no CF₄. A small energy ds per volume of gas, counted at a fixed reference temperature and pressure, destroys the fraction ds/β₁ of the CHF₃ and ds/β₂ of the CF₄, with constant β₁ and β₂. Destroyed CF₄ forms neither gas again.

The symbol u is the energy received per reference volume, divided by β₁, and q is the ratio β₁/β₂, different from 1. The constant f is the mean number of CF₄ molecules formed per CHF₃ molecule destroyed, and cu is the molar flow of CF₄ at u divided by the inlet molar flow of CHF₃.
-/

open Real

namespace CfAsAByProductOf

/-- The closed expression for the relative CF₄ flow satisfies the CF₄ balance: its derivative with respect to u is the formation term f·exp(−u) minus the destruction term q·cu. -/
theorem cf4_flow_satisfies_balance (u q f cu : ℝ) (hu : 0 < u) (hq : 0 < q) (hf : 0 < f) (hne : q - 1 ≠ 0)
    (ecu : cu = f * (exp (-u) - exp ((-q) * u)) / (q - 1)) :
    deriv (fun u ↦ f * (exp (-u) - exp ((-q) * u)) / (q - 1)) u = f * exp (-u) - q * cu := by
  subst ecu
  have hder : HasDerivAt (fun u ↦ f * (exp (-u) - exp ((-q) * u)) / (q - 1)) _ u :=
    (((hasDerivAt_id' _).fun_neg.exp.fun_sub ((hasDerivAt_id' _).const_mul (-q)).exp).const_mul f).div_const (q - 1)
  rw [hder.deriv]
  field_simp
  ring

/-- The logarithm of the peak relative CF₄ flow divided by f is q·log q/(1 − q). Its derivative with respect to the ratio q is (log q + 1 − q)/(1 − q)². -/
theorem deriv_log_peak_height_wrt_ratio (q : ℝ) (hq : 0 < q) (hne : 1 - q ≠ 0) (hne1 : (1 - q) ^ 2 ≠ 0) :
    deriv (fun q ↦ q * log q / (1 - q)) q = (log q + 1 - q) / (1 - q) ^ 2 := by
  have hder : HasDerivAt (fun q ↦ q * log q / (1 - q)) _ q :=
    ((hasDerivAt_id' _).fun_mul ((hasDerivAt_id' _).log (by positivity))).fun_div ((hasDerivAt_id' _).const_sub 1) hne
  rw [hder.deriv]
  field_simp
  ring

/-- The CF₄ flow peaks at u = log q/(q − 1). The derivative of this position with respect to the ratio q is (1 − 1/q − log q)/(q − 1)². -/
theorem deriv_peak_position_wrt_ratio (q : ℝ) (hq : 0 < q) (hne : q - 1 ≠ 0) (hne1 : (q - 1) ^ 2 ≠ 0) :
    deriv (fun q ↦ log q / (q - 1)) q = (1 - 1 / q - log q) / (q - 1) ^ 2 := by
  have hder : HasDerivAt (fun q ↦ log q / (q - 1)) _ q :=
    ((hasDerivAt_id' _).log (by positivity)).fun_div ((hasDerivAt_id' _).sub_const 1) hne
  rw [hder.deriv]
  field_simp

end CfAsAByProductOf
